import Mathlib

/-!
# Stress in a silicon channel between two SiGe stressors: elastic factors and the subtended angle

A Si channel lies between two identical rectangular SiGe stressors with misfit strain e, infinitely long and bonded to an unbounded solid in plane strain. All materials are linear elastic and isotropic, with the same Lamé constants λ (written ls) and μ (written ms). Then 3K = 3λ + 2μ, with K the bulk modulus, and the Poisson ratio is ν = λ/(2(λ + μ)). Hooke's law reads σᵢⱼ = λεₖₖδᵢⱼ + 2μεᵢⱼ − 3Keχδᵢⱼ, where χ is 1 in the stressors and 0 elsewhere. A displacement ∇φ satisfies equilibrium if εₖₖ = ∇²φ = meχ, with m = 3K/(λ + 2μ).

The symbol hs is half the stressor height, h, and x is the distance along the channel from its centre to a thin stressor strip. Such a strip, of thickness dx, compresses the centre in proportion to 2h dx/(x² + h²).
-/

open Real

namespace StressInASiliconChannelBetween

/-- For positive Lamé constants and ν ≠ 1, the factor m = 3K/(λ + 2μ) equals (1 + ν)/(1 − ν). -/
theorem dilatation_factor_in_terms_of_poisson_ratio (ls ms : ℝ) (hls : 0 < ls) (hms : 0 < ms) (hne : 1 - ls / (2 * (ls + ms)) ≠ 0) :
    (3 * ls + 2 * ms) / (ls + 2 * ms) = (1 + ls / (2 * (ls + ms))) / (1 - ls / (2 * (ls + ms))) := by
  grind

/-- For positive Lamé constants, λm − 3K = −2μm. The left side is the coefficient of eχδᵢⱼ in Hooke's law when εₖₖ = meχ. -/
theorem isotropic_stress_coefficient_eq_neg_two_mu_m (ls ms : ℝ) (hls : 0 < ls) (hms : 0 < ms) :
    ls * (3 * ls + 2 * ms) / (ls + 2 * ms) - (3 * ls + 2 * ms) = (-2) * ms * (3 * ls + 2 * ms) / (ls + 2 * ms) := by
  field_simp
  ring

/-- For positive x and h, the angle A = 2 arctan(h/x) that a strip of height 2h subtends at the channel centre satisfies −dA/dx = 2h/(x² + h²). -/
theorem strip_weight_eq_neg_deriv_of_subtended_angle (x hs : ℝ) (hx : 0 < x) (hhs : 0 < hs) :
    -deriv (fun x ↦ 2 * arctan (hs / x)) x = 2 * hs / (x ^ 2 + hs ^ 2) := by
  have hder : HasDerivAt (fun x ↦ 2 * arctan (hs / x)) _ x :=
    ((hasDerivAt_const _ hs).fun_div (hasDerivAt_id' _) (by positivity)).arctan.const_mul 2
  rw [hder.deriv]
  field_simp
  ring

end StressInASiliconChannelBetween
